import Mathlib

/-!
# Filling time and diffusion paths of a nanowire template

Copper wires grow by electrodeposition from the base of straight, equal pores of length L. Ions reach the flat wire front by quasi-steady diffusion alone, through an outer layer and the open part of the pore. Their concentration is zero at the front and fixed in the bulk. K is the product of the metal's molar volume, the diffusion coefficient and the bulk concentration.

The front is at height y above the base, the outer layer has thickness w, and the pores occupy the fraction p of the template face. The layer resists diffusion like a layer of pore cross-section and thickness d = p·w. The actual distance from bulk to front is L − y + w, and the equivalent path, which sets the flux, is L − y + p·w. The front rises at the speed K divided by the equivalent path. A faulty calculation keeps this path at its initial length L + d.
-/

open Real

namespace FillingTimeAndDiffusionPathsOf

/-- The filling time L(L + d)/K calculated with a fixed path, divided by the filling time L(L + 2d)/(2K) for the shrinking path, equals 1 + L/(L + 2d). -/
theorem fixed_path_to_shrinking_path_filling_time_ratio (L d K : ℝ) (hL : 0 < L) (hd : 0 < d) (hK : 0 < K) :
    L * (L + d) / K / (L * (L + 2 * d) / (2 * K)) = 1 + L / (L + 2 * d) := by
  field_simp
  ring

/-- The derivative of the ratio of actual distance to equivalent path with respect to the front height y is (1 − p)·w divided by the square of the equivalent path. -/
theorem deriv_actual_to_equivalent_path_ratio (L y p w : ℝ) (hL : 0 < L) (hy : 0 < y) (hp : 0 < p) (hw : 0 < w)
    (hne : L - y + p * w ≠ 0) (hne1 : (L - y + p * w) ^ 2 ≠ 0) :
    deriv (fun y ↦ (L - y + w) / (L - y + p * w)) y = (1 - p) * w / (L - y + p * w) ^ 2 := by
  have hder : HasDerivAt (fun y ↦ (L - y + w) / (L - y + p * w)) _ y :=
    (((hasDerivAt_id' _).const_sub L).add_const w).fun_div (((hasDerivAt_id' _).const_sub L).add_const (p * w)) hne
  rw [hder.deriv]
  ring

/-- When the front is at the pore mouth, the square of the ratio of actual distance to equivalent path equals 1/p². -/
theorem sq_path_ratio_at_pore_mouth (L p w : ℝ) (hL : 0 < L) (hp : 0 < p) (hw : 0 < w) (hne : L - L + p * w ≠ 0) :
    ((L - L + w) / (L - L + p * w)) ^ 2 = 1 / p ^ 2 := by
  field_simp
  ring

end FillingTimeAndDiffusionPathsOf
